import Mathlib

/-!
# Two-point basis-set extrapolation of the correlation energy with inverse third and fifth powers

The correlation energy in a basis of cardinal number X is modelled as E_X = E_∞ + A₃/y³ + A₅/y⁵, with y = X − 3/8. With r = A₅/A₃ and y²+r > 0, this equals E_∞ + A₃/x³, where x = y(1+r/y²)^(−1/3) is the hierarchical number. Extrapolation from a lower cardinal number ℓ and an upper one u involves the hierarchical numbers only through ρ = x_u/x_ℓ, where ρ³ = (y_u/y_ℓ)⁵(y_ℓ²+r)/(y_u²+r).

In the theorems, xa and xb are the shifted cardinal numbers y_ℓ = ℓ−3/8 and y_u = u−3/8 (not the hierarchical numbers), both positive, and rr is r. The symbols psym and qsym are p = 1/y_ℓ³−1/y_u³ and q = 1/y_ℓ⁵−1/y_u⁵, the factors in the energy gain E_ℓ−E_u = pA₃+qA₅.
-/

open Real

namespace TwoPointBasisSetExtrapolationOf

/-- For positive r = A₅/A₃, the derivative of ln ρ³ with respect to r, at fixed y_ℓ and y_u, is 1/(y_ℓ² + r) − 1/(y_u² + r). -/
theorem deriv_log_cubed_hierarchical_ratio (rr xa xb : ℝ) (hrr : 0 < rr) (hxa : 0 < xa) (hxb : 0 < xb) :
    deriv (fun rr ↦ log ((xb / xa) ^ 5 * (xa ^ 2 + rr) / (xb ^ 2 + rr))) rr = 1 / (xa ^ 2 + rr) - 1 / (xb ^ 2 + rr) := by
  have hder : HasDerivAt (fun rr ↦ log ((xb / xa) ^ 5 * (xa ^ 2 + rr) / (xb ^ 2 + rr))) _ rr :=
    ((((hasDerivAt_id' _).const_add (xa ^ 2)).const_mul ((xb / xa) ^ 5)).fun_div ((hasDerivAt_id' _).const_add (xb ^ 2)) (by positivity)).log (by positivity)
  rw [hder.deriv]
  field_simp

/-- The factors p and q of A₃ and A₅ in the energy gain between the two bases satisfy q·y_ℓ² − p = (y_u² − y_ℓ²)/y_u⁵. -/
theorem q_mul_lower_y_sq_sub_p_eq (xa xb psym qsym : ℝ) (hxa : 0 < xa) (hxb : 0 < xb)
    (epsym : psym = 1 / xa ^ 3 - 1 / xb ^ 3) (eqsym : qsym = 1 / xa ^ 5 - 1 / xb ^ 5) :
    qsym * xa ^ 2 - psym = (xb ^ 2 - xa ^ 2) / xb ^ 5 := by
  subst eqsym epsym
  field_simp
  ring

/-- The factor q of A₅ in the energy gain between the two bases satisfies q·y_u⁵ = (y_u/y_ℓ)⁵ − 1. -/
theorem q_mul_upper_y_fifth_eq_ratio_fifth_sub_one (xa xb qsym : ℝ) (hxa : 0 < xa) (hxb : 0 < xb) (eqsym : qsym = 1 / xa ^ 5 - 1 / xb ^ 5) :
    qsym * xb ^ 5 = (xb / xa) ^ 5 - 1 := by
  subst eqsym
  field_simp

end TwoPointBasisSetExtrapolationOf
